import Mathlib

/-!
# Kinetic energy density and London profiles in a superconducting film

A superconductor carries a dissipationless current along x, with local London response and quasi-static fields; m0 is the vacuum permeability. Carriers have number density nn, mass mm, charge qq (taken positive) and current density Jc. The penetration depth ls satisfies ls² = mm/(m0·nn·qq²).

An edgeless film fills 0 < z < d; a = d/ls is its reduced thickness and Ks its current per unit width. The current density J (along x) and magnetic field B (along y) depend on z. Ampère's law reads −dB/dz = m0·J, the second London equation m0·ls²·dJ/dz = −B.

J1 and B1 are the profiles at z for one-sided drive, with field m0·Ks at z = 0 and none at z = d. J2 and B2 are those for return current shared between both sides, with sharing parameter eta (1 one-sided, 0 symmetric).
-/

open Real

namespace KineticEnergyDensityAndLondonProfiles

/-- The kinetic energy density of carriers moving at velocity Jc/(nn·qq) equals m0·ls²·Jc²/2, with the squared penetration depth ls² written out as mm/(m0·nn·qq²). -/
theorem kinetic_energy_density_in_terms_of_current_density (m0 nn mm qq Jc : ℝ) (hm0 : 0 < m0) (hnn : 0 < nn) (hmm : 0 < mm) (hqq : 0 < qq)
    (hJc : 0 < Jc) :
    nn * mm * (Jc / (nn * qq)) ^ 2 / 2 = m0 * (mm / (m0 * nn * qq ^ 2)) * Jc ^ 2 / 2 := by
  field_simp

/-- For one-sided drive, the field m0·Ks·sinh(a − z/ls)/sinh a and the current density J1 satisfy Ampère's law: minus the z-derivative of the field equals m0·J1. -/
theorem one_sided_profiles_satisfy_ampere_law (z ls Ks m0 a J1 : ℝ) (hz : 0 < z) (hls : 0 < ls) (hKs : 0 < Ks) (hm0 : 0 < m0)
    (ha : 0 < a) (eJ1 : J1 = Ks * cosh (a - z / ls) / (ls * sinh a)) :
    -deriv (fun z ↦ m0 * Ks * sinh (a - z / ls) / sinh a) z = m0 * J1 := by
  subst eJ1
  have hder : HasDerivAt (fun z ↦ m0 * Ks * sinh (a - z / ls) / sinh a) _ z :=
    ((((hasDerivAt_id' _).div_const ls).const_sub a).sinh.const_mul (m0 * Ks)).div_const (sinh a)
  rw [hder.deriv]
  ring

/-- For one-sided drive, the current density Ks·cosh(a − z/ls)/(ls·sinh a) and the field B1 satisfy the second London equation: m0·ls² times the z-derivative of the current density equals −B1. -/
theorem one_sided_profiles_satisfy_second_london_equation (z ls Ks m0 a B1 : ℝ) (hz : 0 < z) (hls : 0 < ls) (hKs : 0 < Ks) (hm0 : 0 < m0)
    (ha : 0 < a) (eB1 : B1 = m0 * Ks * sinh (a - z / ls) / sinh a) :
    m0 * ls ^ 2 * deriv (fun z ↦ Ks * cosh (a - z / ls) / (ls * sinh a)) z = -B1 := by
  subst eB1
  have hder : HasDerivAt (fun z ↦ Ks * cosh (a - z / ls) / (ls * sinh a)) _ z :=
    ((((hasDerivAt_id' _).div_const ls).const_sub a).cosh.const_mul Ks).div_const (ls * sinh a)
  rw [hder.deriv]
  field_simp

/-- For a shared return current with any eta, the field profile and the current density J2 satisfy Ampère's law: minus the z-derivative of the field equals m0·J2. -/
theorem two_sided_profiles_satisfy_ampere_law (z ls Ks m0 a eta J2 : ℝ) (hz : 0 < z) (hls : 0 < ls) (hKs : 0 < Ks) (hm0 : 0 < m0)
    (ha : 0 < a)
    (eJ2 : J2 = Ks / (2 * ls) * (cosh (z / ls - a / 2) / sinh (a / 2) - eta * sinh (z / ls - a / 2) / cosh (a / 2))) :
    -deriv (fun z ↦ m0 * Ks / 2 * ((-sinh (z / ls - a / 2)) / sinh (a / 2) + eta * cosh (z / ls - a / 2) / cosh (a / 2))) z = m0 * J2 := by
  subst eJ2
  have hder : HasDerivAt (fun z ↦ m0 * Ks / 2 * ((-sinh (z / ls - a / 2)) / sinh (a / 2) + eta * cosh (z / ls - a / 2) / cosh (a / 2))) _ z :=
    (((((hasDerivAt_id' _).div_const ls).sub_const (a / 2)).sinh.fun_neg.div_const (sinh (a / 2))).fun_add (((((hasDerivAt_id' _).div_const ls).sub_const (a / 2)).cosh.const_mul eta).div_const (cosh (a / 2)))).const_mul (m0 * Ks / 2)
  rw [hder.deriv]
  ring

/-- For a shared return current with any eta, the current density profile and the field B2 satisfy the second London equation: m0·ls² times the z-derivative of the current density equals −B2. -/
theorem two_sided_profiles_satisfy_second_london_equation (z ls Ks m0 a eta B2 : ℝ) (hz : 0 < z) (hls : 0 < ls) (hKs : 0 < Ks) (hm0 : 0 < m0)
    (ha : 0 < a)
    (eB2 : B2 = m0 * Ks / 2 * ((-sinh (z / ls - a / 2)) / sinh (a / 2) + eta * cosh (z / ls - a / 2) / cosh (a / 2))) :
    m0 * ls ^ 2 * deriv (fun z ↦ Ks / (2 * ls) * (cosh (z / ls - a / 2) / sinh (a / 2) - eta * sinh (z / ls - a / 2) / cosh (a / 2))) z = -B2 := by
  subst eB2
  have hder : HasDerivAt (fun z ↦ Ks / (2 * ls) * (cosh (z / ls - a / 2) / sinh (a / 2) - eta * sinh (z / ls - a / 2) / cosh (a / 2))) _ z :=
    (((((hasDerivAt_id' _).div_const ls).sub_const (a / 2)).cosh.div_const (sinh (a / 2))).fun_sub (((((hasDerivAt_id' _).div_const ls).sub_const (a / 2)).sinh.const_mul eta).div_const (cosh (a / 2)))).const_mul (Ks / (2 * ls))
  rw [hder.deriv]
  field_simp
  ring

/-- For a shared return current, the field profile takes the value −m0·Ks·(1 − eta)/2 at the face z = a·ls = d. -/
theorem two_sided_field_at_upper_face (ls Ks m0 a eta : ℝ) (hls : 0 < ls) (hKs : 0 < Ks) (hm0 : 0 < m0) (ha : 0 < a) :
    m0 * Ks / 2 * ((-sinh (a * ls / ls - a / 2)) / sinh (a / 2) + eta * cosh (a * ls / ls - a / 2) / cosh (a / 2)) = (-m0) * Ks * (1 - eta) / 2 := by
  field_simp
  ring

end KineticEnergyDensityAndLondonProfiles
